import Mathlib

/-!
# Sensitivity of H₂ lines and of a tunnelling action to the proton-to-electron mass ratio

Here mu is the proton-to-electron mass ratio divided by its reference value. Born–Oppenheimer potentials are independent of mu, and nuclear masses are proportional to it.

An H₂ Lyman or Werner line is modelled by the transition energy Ts + Gs/√mu + Qs/mu in atomic units. Ts, Gs and Qs, assumed positive, are its electronic, harmonic vibrational and rigid-rotor contributions at mu = 1. Its sensitivity coefficient is K = −d ln(energy)/d mu at mu = 1.

For a symmetric double well with a parabolic barrier, Us is the barrier height, and ws and wbs are ħ times the well and barrier frequencies at mu = 1. Both frequencies scale as 1/√mu. The WKB action of the lowest level, in units of ħ, is S = π(Us − ws/(2√mu))/(wbs/√mu), and Ssym is its value at mu = 1.
-/

open Real

namespace SensitivityOfHLinesAndOf

/-- The sensitivity coefficient K of the line equals half the vibrational contribution plus the rotational contribution, divided by the total transition energy. -/
theorem line_sensitivity_eq_weighted_energy_fraction (Ts Gs Qs : ℝ) (hTs : 0 < Ts) (hGs : 0 < Gs) (hQs : 0 < Qs) :
    (-1) * deriv (fun mu ↦ log (Ts + Gs / √mu + Qs / mu)) 1 = (Gs / 2 + Qs) / (Ts + Gs + Qs) := by
  have hder : HasDerivAt (fun mu ↦ log (Ts + Gs / √mu + Qs / mu)) _ 1 :=
    ((((hasDerivAt_const _ Gs).fun_div ((hasDerivAt_id' _).sqrt (by positivity)) (by positivity)).const_add Ts).fun_add ((hasDerivAt_const _ Qs).fun_div (hasDerivAt_id' _) (by positivity))).log (by positivity)
  rw [hder.deriv]
  ring

/-- The sensitivity coefficient K also equals 1/2 minus the difference between the electronic and rotational contributions divided by twice the transition energy. -/
theorem line_sensitivity_eq_half_minus_electronic_rotational_term (Ts Gs Qs : ℝ) (hTs : 0 < Ts) (hGs : 0 < Gs) (hQs : 0 < Qs) :
    (-1) * deriv (fun mu ↦ log (Ts + Gs / √mu + Qs / mu)) 1 = 1 / 2 - (Ts - Qs) / (2 * (Ts + Gs + Qs)) := by
  have hder : HasDerivAt (fun mu ↦ log (Ts + Gs / √mu + Qs / mu)) _ 1 :=
    ((((hasDerivAt_const _ Gs).fun_div ((hasDerivAt_id' _).sqrt (by positivity)) (by positivity)).const_add Ts).fun_add ((hasDerivAt_const _ Qs).fun_div (hasDerivAt_id' _) (by positivity))).log (by positivity)
  rw [hder.deriv]
  field_simp
  ring

/-- At mu = 1, the derivative of the WKB action with respect to mu is Ssym/2 + Ssym·E/(2(Us − E)), where the level energy E = ws/2 is assumed to differ from the barrier height Us. -/
theorem tunnelling_action_mass_ratio_derivative (Us ws wbs Ssym : ℝ) (hUs : 0 < Us) (hws : 0 < ws) (hwbs : 0 < wbs)
    (hne : 2 * (Us - ws / 2) ≠ 0) (eSsym : Ssym = π * (Us - ws / 2) / wbs) :
    1 * deriv (fun mu ↦ π * (Us - ws / (2 * √mu)) / (wbs / √mu)) 1 = Ssym / 2 + Ssym * (ws / 2) / (2 * (Us - ws / 2)) := by
  subst eSsym
  have hder : HasDerivAt (fun mu ↦ π * (Us - ws / (2 * √mu)) / (wbs / √mu)) _ 1 :=
    ((((hasDerivAt_const _ ws).fun_div (((hasDerivAt_id' _).sqrt (by positivity)).const_mul 2) (by positivity)).const_sub Us).const_mul π).fun_div ((hasDerivAt_const _ wbs).fun_div ((hasDerivAt_id' _).sqrt (by positivity)) (by positivity)) (by positivity)
  rw [hder.deriv]
  grind

end SensitivityOfHLinesAndOf
